import Mathlib

/-!
# Solid–liquid coexistence in a laser-heated silicon film: steady state and inferred reflectances

A laser flux J heats a capped silicon film in which solid and liquid coexist at the melting temperature. The film loses a constant heat flux q; unreflected light is absorbed. The stack's reflectances, p over solid and r over liquid, add by area. With latent heat per area Hl, the liquid area fraction f obeys Hl·df/dt = J(1−p−f(r−p))−q. Its steady value is fst; ft is its value at time t, starting from g0.

To infer p and r, steady fractions at several fluxes are fitted by the line f = fb−bb·(1/J−xm). Here xm is the mean inverse flux, fb the fitted fraction there, and bb minus the slope against 1/J. The line reaches the fraction ph at the flux Jph, where the inferred reflectance is Rph = 1−q/Jph. The symbol lam is a scale factor.
-/

open Real

namespace SolidLiquidCoexistenceInALaser

/-- At the liquid fraction fst = (J(1−p)−q)/(J(r−p)), the absorbed flux equals the heat loss q. -/
theorem absorbed_flux_equals_loss_at_steady_fraction (p r q J fst : ℝ) (hp : 0 < p) (hr : 0 < r) (hq : 0 < q) (hJ : 0 < J)
    (hne : J * (r - p) ≠ 0) (efst : fst = (J * (1 - p) - q) / (J * (r - p))) :
    J * (1 - (1 - fst) * p - fst * r) = q := by
  subst efst
  grind

/-- At the flux q/(1−p), the steady liquid fraction is 0. -/
theorem steady_fraction_zero_at_solid_edge (p r q : ℝ) (hp : 0 < p) (hr : 0 < r) (hq : 0 < q) (hne : q / (1 - p) * (r - p) ≠ 0)
    (hne1 : 1 - p ≠ 0) :
    1 + (q / (1 - p) * (1 - p) - q) / (q / (1 - p) * (r - p)) = 1 := by
  field_simp
  ring

/-- At the flux q/(1−r), the steady liquid fraction is 1. -/
theorem steady_fraction_one_at_liquid_edge (p r q : ℝ) (hp : 0 < p) (hr : 0 < r) (hq : 0 < q) (hne : q / (1 - r) * (r - p) ≠ 0)
    (hne1 : 1 - r ≠ 0) :
    (q / (1 - r) * (1 - p) - q) / (q / (1 - r) * (r - p)) = 1 := by
  grind

/-- The liquid fraction ft = fst + (g0−fst)·exp(−tJ(r−p)/Hl) satisfies the time-dependent energy balance. -/
theorem exponential_deviation_solves_energy_balance (p r q J Hl t g0 fst ft : ℝ) (hp : 0 < p) (hr : 0 < r) (hq : 0 < q) (hJ : 0 < J)
    (hHl : 0 < Hl) (ht : 0 < t) (hg0 : 0 < g0) (hne : J * (r - p) ≠ 0)
    (efst : fst = (J * (1 - p) - q) / (J * (r - p)))
    (eft : ft = fst + (g0 - fst) * exp ((-t) * J * (r - p) / Hl)) :
    Hl * deriv (fun t ↦ (J * (1 - p) - q) / (J * (r - p)) + (g0 - (J * (1 - p) - q) / (J * (r - p))) * exp ((-t) * J * (r - p) / Hl)) t = J * (1 - p - ft * (r - p)) - q := by
  subst eft efst
  have hder : HasDerivAt (fun t ↦ (J * (1 - p) - q) / (J * (r - p)) + (g0 - (J * (1 - p) - q) / (J * (r - p))) * exp ((-t) * J * (r - p) / Hl)) _ t :=
    (((((hasDerivAt_id' _).fun_neg.mul_const J).mul_const (r - p)).div_const Hl).exp.const_mul (g0 - (J * (1 - p) - q) / (J * (r - p)))).const_add ((J * (1 - p) - q) / (J * (r - p)))
  rw [hder.deriv]
  grind

/-- At the steady liquid fraction, the area-averaged reflectance p + fst·(r−p) equals 1 − q/J. -/
theorem steady_mean_reflectance_eq_one_sub_loss_over_flux (p r q J fst : ℝ) (hp : 0 < p) (hr : 0 < r) (hq : 0 < q) (hJ : 0 < J)
    (hne : J * (r - p) ≠ 0) (efst : fst = (J * (1 - p) - q) / (J * (r - p))) :
    p + fst * (r - p) = 1 - q / J := by
  subst efst
  grind

/-- Multiplying the absorptances 1−p and 1−r and the heat loss q by the same positive factor lam leaves the steady liquid fraction unchanged. -/
theorem steady_fraction_invariant_under_common_scaling (p r q J lam fst : ℝ) (hp : 0 < p) (hr : 0 < r) (hq : 0 < q) (hJ : 0 < J)
    (hlam : 0 < lam) (hne : J * (r - p) ≠ 0)
    (hne1 : J * (1 - lam * (1 - r) - (1 - lam * (1 - p))) ≠ 0)
    (efst : fst = (J * (1 - p) - q) / (J * (r - p))) :
    (J * lam * (1 - p) - lam * q) / (J * (1 - lam * (1 - r) - (1 - lam * (1 - p)))) = fst := by
  subst efst
  grind

/-- The flux Jph at which the fitted line reaches a positive fraction ph has the derivative −Jph²/bb with respect to fb. -/
theorem extrapolated_flux_deriv_wrt_fitted_fraction (bb fb xm ph Jph : ℝ) (hbb : 0 < bb) (hfb : 0 < fb) (hxm : 0 < xm) (hph : 0 < ph)
    (hne : xm + (fb - ph) / bb ≠ 0) (eJph : Jph = 1 / (xm + (fb - ph) / bb)) :
    deriv (fun fb ↦ 1 / (xm + (fb - ph) / bb)) fb = (-Jph ^ 2) / bb := by
  subst eJph
  have hder : HasDerivAt (fun fb ↦ 1 / (xm + (fb - ph) / bb)) _ fb :=
    (hasDerivAt_const _ 1).fun_div ((((hasDerivAt_id' _).sub_const ph).div_const bb).const_add xm) hne
  rw [hder.deriv]
  field_simp
  ring

/-- The flux Jph at which the fitted line reaches a positive fraction ph has the derivative Jph²(fb−ph)/bb² with respect to bb. -/
theorem extrapolated_flux_deriv_wrt_slope_parameter (bb fb xm ph Jph : ℝ) (hbb : 0 < bb) (hfb : 0 < fb) (hxm : 0 < xm) (hph : 0 < ph)
    (hne : xm + (fb - ph) / bb ≠ 0) (eJph : Jph = 1 / (xm + (fb - ph) / bb)) :
    deriv (fun bb ↦ 1 / (xm + (fb - ph) / bb)) bb = Jph ^ 2 * (fb - ph) / bb ^ 2 := by
  subst eJph
  have hder : HasDerivAt (fun bb ↦ 1 / (xm + (fb - ph) / bb)) _ bb :=
    (hasDerivAt_const _ 1).fun_div (((hasDerivAt_const _ (fb - ph)).fun_div (hasDerivAt_id' _) (by positivity)).const_add xm) hne
  rw [hder.deriv]
  field_simp
  ring

/-- With the fitted line held fixed, the reflectance Rph inferred at a positive fraction ph has the derivative −(1−Rph)/q with respect to the heat loss q. -/
theorem inferred_reflectance_deriv_wrt_heat_loss (q bb fb xm ph Jph Rph : ℝ) (hq : 0 < q) (hbb : 0 < bb) (hfb : 0 < fb) (hxm : 0 < xm)
    (hph : 0 < ph) (hne : xm + (fb - ph) / bb ≠ 0) (hne1 : Jph ≠ 0)
    (hne2 : 1 / (xm + (fb - ph) / bb) ≠ 0) (eJph : Jph = 1 / (xm + (fb - ph) / bb))
    (eRph : Rph = 1 - q / Jph) :
    deriv (fun q ↦ 1 - q / (1 / (xm + (fb - ph) / bb))) q = (-(1 - Rph)) / q := by
  subst eRph eJph
  have hder : HasDerivAt (fun q ↦ 1 - q / (1 / (xm + (fb - ph) / bb))) _ q :=
    ((hasDerivAt_id' _).div_const (1 / (xm + (fb - ph) / bb))).const_sub 1
  rw [hder.deriv]
  field_simp
  ring

/-- At fixed q and bb, the reflectance inferred at a positive fraction ph has the derivative −q/bb with respect to fb. -/
theorem inferred_reflectance_deriv_wrt_fitted_fraction (q bb fb xm ph : ℝ) (hq : 0 < q) (hbb : 0 < bb) (hfb : 0 < fb) (hxm : 0 < xm)
    (hph : 0 < ph) (hne : 1 / (xm + (fb - ph) / bb) ≠ 0) (hne1 : xm + (fb - ph) / bb ≠ 0) :
    deriv (fun fb ↦ 1 - q / (1 / (xm + (fb - ph) / bb))) fb = (-q) / bb := by
  have hder : HasDerivAt (fun fb ↦ 1 - q / (1 / (xm + (fb - ph) / bb))) _ fb :=
    ((hasDerivAt_const _ q).fun_div ((hasDerivAt_const _ 1).fun_div ((((hasDerivAt_id' _).sub_const ph).div_const bb).const_add xm) hne1) hne).const_sub 1
  rw [hder.deriv]
  grind

/-- At fixed q and fb, the reflectance inferred at a positive fraction ph has the derivative (q/bb)(fb−ph)/bb with respect to bb. -/
theorem inferred_reflectance_deriv_wrt_slope_parameter (q bb fb xm ph : ℝ) (hq : 0 < q) (hbb : 0 < bb) (hfb : 0 < fb) (hxm : 0 < xm)
    (hph : 0 < ph) (hne : 1 / (xm + (fb - ph) / bb) ≠ 0) (hne1 : xm + (fb - ph) / bb ≠ 0) :
    deriv (fun bb ↦ 1 - q / (1 / (xm + (fb - ph) / bb))) bb = q / bb * (fb - ph) / bb := by
  have hder : HasDerivAt (fun bb ↦ 1 - q / (1 / (xm + (fb - ph) / bb))) _ bb :=
    ((hasDerivAt_const _ q).fun_div ((hasDerivAt_const _ 1).fun_div (((hasDerivAt_const _ (fb - ph)).fun_div (hasDerivAt_id' _) (by positivity)).const_add xm) hne1) hne).const_sub 1
  rw [hder.deriv]
  grind

/-- The reflectance inferred at fraction 1 (liquid) minus the reflectance inferred at fraction 0 (solid) equals q/bb. -/
theorem inferred_reflectance_jump_eq_loss_over_slope_parameter (q bb fb xm : ℝ) (hq : 0 < q) (hbb : 0 < bb) (hfb : 0 < fb) (hxm : 0 < xm)
    (hne : 1 / (xm + (fb - 1) / bb) ≠ 0) (hne1 : xm + (fb - 1) / bb ≠ 0)
    (hne2 : 1 / (xm + (fb - 0) / bb) ≠ 0) (hne3 : xm + (fb - 0) / bb ≠ 0) :
    1 - q / (1 / (xm + (fb - 1) / bb)) - (1 - q / (1 / (xm + (fb - 0) / bb))) = q / bb := by
  field_simp
  ring

end SolidLiquidCoexistenceInALaser
